import Mathlib

/-!
# Current densities in a perforated conducting sheet

A uniform, isotropic, ohmic sheet is pierced by a periodic pattern of holes that no current enters. A steady current flows in the plane of the sheet, in one experiment with its mean along x and in another with its mean along y. The sheet current densities at a point, each divided by the magnitude of its mean over the whole area, holes included, are (p, q) in the first experiment and (s, t) in the second.

For round holes, a trial current is uniform outside non-overlapping discs centred on the holes and flows around the hole inside each disc. The holes cover the fraction fs of the total area and the discs, holes included, the fraction v. The ratio of hole area to disc area is fs/v in every disc.
-/

open Real

namespace CurrentDensitiesInAPerforatedConducting

/-- The sum of the squared current components of the two experiments equals four times the sum of the squares of (p + t)/2 and (q − s)/2, minus twice the determinant p t − q s. -/
theorem sum_sq_current_components_eq_sub_det (p q s t : ℝ) :
    p ^ 2 + q ^ 2 + s ^ 2 + t ^ 2 = 4 * (((p + t) / 2) ^ 2 + ((q - s) / 2) ^ 2) - 2 * (p * t - q * s) := by
  ring

/-- For the trial current, the contributions to the mean square current density from outside the discs, 1 − v, and from inside them, v (1 + fs/v)/(1 − fs/v), both in units of the squared mean current density, add up to 1 + 2 fs/(1 − fs/v). -/
theorem trial_current_mean_square_eq (fs v : ℝ) (hfs : 0 < fs) (hv : 0 < v) (hne : 1 - fs / v ≠ 0) :
    1 - v + v * (1 + fs / v) / (1 - fs / v) = 1 + 2 * fs / (1 - fs / v) := by
  grind

end CurrentDensitiesInAPerforatedConducting
